import Mathlib

/-!
# Thinning and linearised flow of a resist film spinning over wafer relief

A nonvolatile Newtonian resist film (density rs, viscosity mus, surface tension gs, mean thickness hs) spins at angular speed ws on a wafer with shallow relief; xr is the distance from the axis and t is time. Assume lubrication flow, no slip at the wafer, no surface shear stress, and negligible inertia and gravity. The outward flux per unit width is then q = H³(rs·ws²·xr + gs·f‴)/(3·mus), with H the local thickness and f‴ the third derivative of the surface height along the outward coordinate. Perturbations are written H = hs + e·eta and f‴ = e·f3, with expansion parameter e. For sinusoidal relief of wavenumber k, y = gs·hs·k³/(3·rs·ws²·xr) compares capillary levelling with centrifugal flow. Thinning makes the complex surface amplitude lag behind its quasi-steady value; to first order, this correction has relative magnitude 2y/(3·k·xr·(1 + y²)).
-/

open Real

namespace ThinningAndLinearisedFlowOfA

/-- For a uniform film with centrifugal flux q = hs³·rs·ws²·xr/(3·mus), the radial divergence (1/xr)·d(xr·q)/dxr equals hs divided by the thinning time 3·mus/(2·rs·ws²·hs²). -/
theorem uniform_film_flux_divergence_eq_thickness_div_thinning_time (hs mus rs ws xr : ℝ) (hhs : 0 < hs) (hmus : 0 < mus) (hrs : 0 < rs) (hws : 0 < ws)
    (hxr : 0 < xr) :
    deriv (fun xr ↦ xr * hs ^ 3 * rs * ws ^ 2 * xr / (3 * mus)) xr / xr = hs / (3 * mus / (2 * rs * ws ^ 2 * hs ^ 2)) := by
  have hder : HasDerivAt (fun xr ↦ xr * hs ^ 3 * rs * ws ^ 2 * xr / (3 * mus)) _ xr :=
    (((((hasDerivAt_id' _).mul_const (hs ^ 3)).mul_const rs).mul_const (ws ^ 2)).fun_mul (hasDerivAt_id' _)).div_const (3 * mus)
  rw [hder.deriv]
  field_simp
  ring

/-- For t > 0, the thickness h(t) = √(3·mus/(4·rs·ws²·t)) satisfies the thinning equation dh/dt = −2·rs·ws²·h³/(3·mus). -/
theorem inverse_sqrt_thickness_solves_thinning_equation (t mus rs ws : ℝ) (ht : 0 < t) (hmus : 0 < mus) (hrs : 0 < rs) (hws : 0 < ws) :
    deriv (fun t ↦ √(3 * mus / (4 * rs * ws ^ 2 * t))) t = (-2) * rs * ws ^ 2 * (√(3 * mus / (4 * rs * ws ^ 2 * t))) ^ 3 / (3 * mus) := by
  have hder : HasDerivAt (fun t ↦ √(3 * mus / (4 * rs * ws ^ 2 * t))) _ t :=
    ((hasDerivAt_const _ (3 * mus)).fun_div ((hasDerivAt_id' _).const_mul (4 * rs * ws ^ 2)) (by positivity)).sqrt (by positivity)
  rw [hder.deriv]
  grind

/-- For positive eta and f3, the derivative of the perturbed flux with respect to e at e = 0 is c·(eta + ℓ³·f3), where c = rs·ws²·xr·hs²/mus and ℓ³ = gs·hs/(3·rs·ws²·xr). -/
theorem first_order_flux_perturbation (hs mus rs ws gs xr eta f3 : ℝ) (hhs : 0 < hs) (hmus : 0 < mus) (hrs : 0 < rs)
    (hws : 0 < ws) (hgs : 0 < gs) (hxr : 0 < xr) (heta : 0 < eta) (hf3 : 0 < f3) :
    deriv (fun e ↦ (hs + e * eta) ^ 3 * (rs * ws ^ 2 * xr + e * gs * f3) / (3 * mus)) 0 = rs * ws ^ 2 * xr * hs ^ 2 / mus * (eta + gs * hs / (3 * rs * ws ^ 2 * xr) * f3) := by
  have hder : HasDerivAt (fun e ↦ (hs + e * eta) ^ 3 * (rs * ws ^ 2 * xr + e * gs * f3) / (3 * mus)) _ 0 :=
    (((((hasDerivAt_id' _).mul_const eta).const_add hs).fun_pow 3).fun_mul ((((hasDerivAt_id' _).mul_const gs).mul_const f3).const_add (rs * ws ^ 2 * xr))).div_const (3 * mus)
  rw [hder.deriv]
  field_simp
  ring

/-- For y > 0, the expression 2y/(3(1 + y²)), which is k·xr times the relative magnitude of the lag due to thinning, falls short of 1/3 by exactly (y − 1)²/(3(1 + y²)). -/
theorem one_third_sub_scaled_thinning_lag_eq_square_ratio (y : ℝ) (hy : 0 < y) :
    1 / 3 - 2 * y / (3 * (1 + y ^ 2)) = (y - 1) ^ 2 / (3 * (1 + y ^ 2)) := by
  field_simp
  ring

end ThinningAndLinearisedFlowOfA
